import Mathlib

/-!
# Trap-filled voltage limit of an iron-doped InP blocking layer

An iron-doped InP layer (thickness Ls, permittivity es) between n-type electrodes blocks current by trapping electrons (charge −qs, constant mobility ms). It holds single-level iron acceptors of density Ms and ionised donors of density Ds. Transport is steady drift; the cathode field vanishes. At zero bias the layer is neutral, with free-electron density m0 and empty-acceptor density Ns. Traps can screen at most the voltage V_TFL = qs·Ns·Ls²/(2·es). At applied voltage Vs, the free-electron density is n locally and m at the anode; the acceptors' filled fraction is n/(n + m1), with m1 the emission rate divided by the capture coefficient. Δ is the excess electron density, free plus trapped, over the neutral state. Further, u = m/n, aa = m/Ns, bb = m0/m, cc = m1/m; x and y are the integrals of Ns/Δ and u·Ns/Δ over u from 0 to 1.
-/

open Real

namespace TrapFilledVoltageLimitOfAn

/-- The expression es·(Vs − V_TFL)/(qs·Ls²), which serves as the lower bound on the mean free-electron density above the trap-filled limit, equals (Ns/2)·(Vs/V_TFL − 1). -/
theorem free_electron_bound_in_terms_of_voltage_ratio (Ls Ns qs es Vs : ℝ) (hLs : 0 < Ls) (hNs : 0 < Ns) (hqs : 0 < qs) (hes : 0 < es)
    (hVs : 0 < Vs) :
    es * (Vs - qs * Ns * Ls ^ 2 / (2 * es)) / (qs * Ls ^ 2) = Ns / 2 * (Vs / (qs * Ns * Ls ^ 2 / (2 * es)) - 1) := by
  field_simp

/-- The excess of free electrons, n − m0, plus the excess of trapped electrons equals (n − m0)·(1 + Ns/(n + m1)), where Ns = Ms·m1/(m0 + m1) is the density of acceptors empty at zero bias. -/
theorem excess_electron_density_factorises (n m0 m1 Ms : ℝ) (hn : 0 < n) (hm0 : 0 < m0) (hm1 : 0 < m1) (hMs : 0 < Ms) :
    n - m0 + Ms * (n / (n + m1) - m0 / (m0 + m1)) = (n - m0) * (1 + Ms * m1 / (m0 + m1) / (n + m1)) := by
  field_simp
  ring

/-- Substituting n = m/u, Ns = m/aa, m0 = bb·m and m1 = cc·m into Δ = (n − m0)·(1 + Ns/(n + m1)) gives Ns/Δ = u·(1 + cc·u)/((1 − bb·u)·(u + aa·(1 + cc·u))), provided the denominators are nonzero. -/
theorem empty_acceptor_to_excess_electron_ratio_in_reduced_variables (m u aa cc bb : ℝ) (hm : 0 < m) (hu : 0 < u) (haa : 0 < aa) (hcc : 0 < cc) (hbb : 0 < bb)
    (hne : (m / u - bb * m) * (1 + m / aa / (m / u + cc * m)) ≠ 0)
    (hne1 : (1 - bb * u) * (u + aa * (1 + cc * u)) ≠ 0) :
    m / aa / ((m / u - bb * m) * (1 + m / aa / (m / u + cc * m))) = u * (1 + cc * u) / ((1 - bb * u) * (u + aa * (1 + cc * u))) := by
  field_simp
  ring

/-- For the current density J = qs²·ms·Ns·Ls·aa·Ns/(es·x) and the voltage V = qs·Ns·Ls²·y/(es·x²), the dimensionless ratio J·Ls³/(es·ms·V²) equals aa·x³/y². -/
theorem reduced_current_in_terms_of_profile_integrals (x y Ls Ns qs es aa ms : ℝ) (hx : 0 < x) (hy : 0 < y) (hLs : 0 < Ls) (hNs : 0 < Ns)
    (hqs : 0 < qs) (hes : 0 < es) (haa : 0 < aa) (hms : 0 < ms) :
    qs ^ 2 * ms * Ns * Ls * aa * Ns / (es * x) * Ls ^ 3 / (es * ms * (qs * Ns * Ls ^ 2 * y / (es * x ^ 2)) ^ 2) = aa * x ^ 3 / y ^ 2 := by
  field_simp

/-- When x and y are replaced by their large-aa forms 1/(2·aa) and 1/(3·aa), the ratio aa·x³/y² equals 9/8, the coefficient of the Mott–Gurney law. -/
theorem large_injection_forms_give_mott_gurney_coefficient (aa : ℝ) (haa : 0 < aa) :
    aa * (1 / (2 * aa)) ^ 3 / (1 / (3 * aa)) ^ 2 = 9 / 8 := by
  field_simp
  ring

/-- Take V_TFL = qs·(Ms − Ds)·Ls²/(2·es), the form for negligible m0. At fixed donor density, Ms·(dV_TFL/dMs)/V_TFL, the fractional change of V_TFL per fractional change of the iron density Ms, equals Ms/(Ms − Ds). -/
theorem relative_sensitivity_of_trap_filled_limit_to_iron_density (Ls qs es Ms Ds : ℝ) (hLs : 0 < Ls) (hqs : 0 < qs) (hes : 0 < es) (hMs : 0 < Ms)
    (hDs : 0 < Ds) (hne : qs * (Ms - Ds) * Ls ^ 2 / (2 * es) ≠ 0) (hne1 : Ms - Ds ≠ 0) :
    Ms * deriv (fun Ms ↦ qs * (Ms - Ds) * Ls ^ 2 / (2 * es)) Ms / (qs * (Ms - Ds) * Ls ^ 2 / (2 * es)) = Ms / (Ms - Ds) := by
  have hder : HasDerivAt (fun Ms ↦ qs * (Ms - Ds) * Ls ^ 2 / (2 * es)) _ Ms :=
    ((((hasDerivAt_id' _).sub_const Ds).const_mul qs).mul_const (Ls ^ 2)).div_const (2 * es)
  rw [hder.deriv]
  field_simp

end TrapFilledVoltageLimitOfAn
